import Mathlib

/-!
# Sensitivity of the potential of a leaky, self-boosted NAND channel

A floating island of NAND channel, modelled as one node with constant total capacitance Cs, is boosted to the potential Us by a word-line step at time 0. Its potential V then falls through a leakage current Js·exp(V/As), with prefactor Js and voltage scale As. Charge balance gives V = Us − As·ln(1 + xs) at time t, where xs = Js·exp(Us/As)·t/(Cs·As); the theorems start from this formula. Qs is the island's capacitance to the word line times the step height, so Us = Qs/Cs.

For large xs, V approaches the ceiling As·ln(Cs·As/(Js·t)) from below. In the last theorem the leakage law is written Js·exp((V − Ws)/As), so Js is the current at a pivot potential Ws. The ceiling is then Ws + Vcs, where Vcs = As·ln(Cs·As/(Js·t)) is its height above the pivot. All parameters are positive.
-/

open Real

namespace SensitivityOfThePotentialOfA

/-- At time 0 the formula for the island potential gives the initial boost Us. -/
theorem potential_starts_at_initial_boost (Cs As Js Us : ℝ) (hCs : 0 < Cs) (hAs : 0 < As) (hJs : 0 < Js) (hUs : 0 < Us) :
    Us - As * log (1 + Js * exp (Us / As) * 0 / (Cs * As)) = Us := by
  norm_num

/-- The derivative of the island potential at time t with respect to the initial boost Us is 1/(1 + xs). -/
theorem potential_sensitivity_to_initial_boost (t Cs As Js Us xs : ℝ) (ht : 0 < t) (hCs : 0 < Cs) (hAs : 0 < As) (hJs : 0 < Js)
    (hUs : 0 < Us) (exs : xs = Js * exp (Us / As) * t / (Cs * As)) :
    deriv (fun Us ↦ Us - As * log (1 + Js * exp (Us / As) * t / (Cs * As))) Us = 1 / (1 + xs) := by
  subst exs
  have hder : HasDerivAt (fun Us ↦ Us - As * log (1 + Js * exp (Us / As) * t / (Cs * As))) _ Us :=
    (hasDerivAt_id' _).fun_sub ((((((((hasDerivAt_id' _).div_const As).exp.const_mul Js).mul_const t).div_const (Cs * As)).const_add 1).log (by positivity)).const_mul As)
  rw [hder.deriv]
  field_simp
  ring

/-- At fixed initial boost, the total capacitance Cs times the derivative of the island potential with respect to Cs is As·xs/(1 + xs). -/
theorem potential_sensitivity_to_capacitance_at_fixed_boost (t Cs As Js Us xs : ℝ) (ht : 0 < t) (hCs : 0 < Cs) (hAs : 0 < As) (hJs : 0 < Js)
    (hUs : 0 < Us) (exs : xs = Js * exp (Us / As) * t / (Cs * As)) :
    Cs * deriv (fun Cs ↦ Us - As * log (1 + Js * exp (Us / As) * t / (Cs * As))) Cs = As * xs / (1 + xs) := by
  subst exs
  have hder : HasDerivAt (fun Cs ↦ Us - As * log (1 + Js * exp (Us / As) * t / (Cs * As))) _ Cs :=
    (((((hasDerivAt_const _ (Js * exp (Us / As) * t)).fun_div ((hasDerivAt_id' _).mul_const As) (by positivity)).const_add 1).log (by positivity)).const_mul As).const_sub Us
  rw [hder.deriv]
  field_simp
  ring

/-- The leakage prefactor Js times the derivative of the island potential with respect to Js is −As·xs/(1 + xs). -/
theorem potential_sensitivity_to_leakage_prefactor (t Cs As Js Us xs : ℝ) (ht : 0 < t) (hCs : 0 < Cs) (hAs : 0 < As) (hJs : 0 < Js)
    (hUs : 0 < Us) (exs : xs = Js * exp (Us / As) * t / (Cs * As)) :
    Js * deriv (fun Js ↦ Us - As * log (1 + Js * exp (Us / As) * t / (Cs * As))) Js = (-As) * xs / (1 + xs) := by
  subst exs
  have hder : HasDerivAt (fun Js ↦ Us - As * log (1 + Js * exp (Us / As) * t / (Cs * As))) _ Js :=
    (((((((hasDerivAt_id' _).mul_const (exp (Us / As))).mul_const t).div_const (Cs * As)).const_add 1).log (by positivity)).const_mul As).const_sub Us
  rw [hder.deriv]
  ring

/-- The time t since the step times the derivative of the island potential with respect to t is −As·xs/(1 + xs). -/
theorem potential_sensitivity_to_elapsed_time (t Cs As Js Us xs : ℝ) (ht : 0 < t) (hCs : 0 < Cs) (hAs : 0 < As) (hJs : 0 < Js)
    (hUs : 0 < Us) (exs : xs = Js * exp (Us / As) * t / (Cs * As)) :
    t * deriv (fun t ↦ Us - As * log (1 + Js * exp (Us / As) * t / (Cs * As))) t = (-As) * xs / (1 + xs) := by
  subst exs
  have hder : HasDerivAt (fun t ↦ Us - As * log (1 + Js * exp (Us / As) * t / (Cs * As))) _ t :=
    ((((((hasDerivAt_id' _).const_mul (Js * exp (Us / As))).div_const (Cs * As)).const_add 1).log (by positivity)).const_mul As).const_sub Us
  rw [hder.deriv]
  ring

/-- With Qs fixed, so that the initial boost Qs/Cs varies with the total capacitance, Cs times the derivative of the island potential with respect to Cs is (Js·exp(Qs/(Cs·As))·t − Qs)/(Cs·(1 + xs)). Here xs is taken at Us = Qs/Cs, and Js·exp(Qs/(Cs·As)) is the initial leakage current. -/
theorem potential_sensitivity_to_capacitance_at_fixed_coupled_charge (t Cs As Js Qs : ℝ) (ht : 0 < t) (hCs : 0 < Cs) (hAs : 0 < As) (hJs : 0 < Js)
    (hQs : 0 < Qs) :
    Cs * deriv (fun Cs ↦ Qs / Cs - As * log (1 + Js * exp (Qs / Cs / As) * t / (Cs * As))) Cs = (Js * exp (Qs / (Cs * As)) * t - Qs) / (Cs * (1 + Js * exp (Qs / Cs / As) * t / (Cs * As))) := by
  have hder : HasDerivAt (fun Cs ↦ Qs / Cs - As * log (1 + Js * exp (Qs / Cs / As) * t / (Cs * As))) _ Cs :=
    ((hasDerivAt_const _ Qs).fun_div (hasDerivAt_id' _) (by positivity)).fun_sub (((((((((hasDerivAt_const _ Qs).fun_div (hasDerivAt_id' _) (by positivity)).div_const As).exp.const_mul Js).mul_const t).fun_div ((hasDerivAt_id' _).mul_const As) (by positivity)).const_add 1).log (by positivity)).const_mul As)
  rw [hder.deriv]
  field_simp
  ring

/-- With the current Js at the pivot potential Ws held fixed, the derivative of the ceiling with respect to the voltage scale As is 1 + Vcs/As, where Vcs is the height of the ceiling above the pivot. -/
theorem ceiling_sensitivity_to_leakage_voltage_scale (t Cs As Js Ws Vcs : ℝ) (ht : 0 < t) (hCs : 0 < Cs) (hAs : 0 < As) (hJs : 0 < Js)
    (hWs : 0 < Ws) (eVcs : Vcs = As * log (Cs * As / (Js * t))) :
    deriv (fun As ↦ Ws + As * log (Cs * As / (Js * t))) As = 1 + Vcs / As := by
  subst eVcs
  have hder : HasDerivAt (fun As ↦ Ws + As * log (Cs * As / (Js * t))) _ As :=
    ((hasDerivAt_id' _).fun_mul ((((hasDerivAt_id' _).const_mul Cs).div_const (Js * t)).log (by positivity))).const_add Ws
  rw [hder.deriv]
  field_simp
  ring

end SensitivityOfThePotentialOfA
